import Mathlib

/-!
# Anharmonicity and quadratic coupling in polaron relaxation

An extra electron in a localised orbital displaces a lattice with static ions. One soft-mode coordinate Q, a length measured from the cubic structure, has the lattice energy −BP²Q²/2 + BQ⁴/4, with minima at Q = ±P. The crystal rests at Q = P, and x = Q − P.

In the harmonic approximation about a stable minimum, the lattice energy is Sx²/2 with stiffness S, and the electron adds −Gx + Cx²/2. G is its force on the lattice at x = 0, and C is the quadratic coupling.

In a separate two-site model, the electron has hopping energy −t and population difference s between the sites. A displacement u with stiffness k couples to it through −gus, and the quadratic coupling adds Cu²/2. For g² > (k + C)t the minimum energy is −g²/(2(k + C)) − t²(k + C)/(2g²).
-/

open Real

namespace AnharmonicityAndQuadraticCouplingInPolaron

/-- Written in the displacement x from the minimum at Q = P, the lattice energy is −BP⁴/4 + BP²x² + BPx³ + Bx⁴/4. -/
theorem lattice_energy_expanded_about_minimum (x B P : ℝ) (hx : 0 < x) (hB : 0 < B) (hP : 0 < P) :
    (-B) * P ^ 2 * (P + x) ^ 2 / 2 + B * (P + x) ^ 4 / 4 = (-B) * P ^ 4 / 4 + B * P ^ 2 * x ^ 2 + B * P * x ^ 3 + B * x ^ 4 / 4 := by
  ring

/-- The derivative of the two-site minimum energy with respect to the quadratic coupling C, taken at C = 0, is g²/(2k²) · (1 − k²t²/g⁴). This is half the square of the equilibrium displacement at C = 0. -/
theorem two_site_energy_deriv_quadratic_coupling (g k t : ℝ) (hg : 0 < g) (hk : 0 < k) (ht : 0 < t) (hne : 2 * (k + 0) ≠ 0) :
    deriv (fun C ↦ (-g ^ 2) / (2 * (k + C)) - t ^ 2 * (k + C) / (2 * g ^ 2)) 0 = g ^ 2 / (2 * k ^ 2) * (1 - k ^ 2 * t ^ 2 / g ^ 4) := by
  have hder : HasDerivAt (fun C ↦ (-g ^ 2) / (2 * (k + C)) - t ^ 2 * (k + C) / (2 * g ^ 2)) _ 0 :=
    ((hasDerivAt_const _ (-g ^ 2)).fun_div (((hasDerivAt_id' _).const_add k).const_mul 2) (by positivity)).fun_sub ((((hasDerivAt_id' _).const_add k).const_mul (t ^ 2)).div_const (2 * g ^ 2))
  rw [hder.deriv]
  field_simp
  ring

/-- The derivative of the relaxation energy −G²/(2(S + C)) with respect to the quadratic coupling C, taken at C = 0, is G²/(2S²). -/
theorem harmonic_relaxation_energy_deriv_quadratic_coupling (S G : ℝ) (hS : 0 < S) (hG : 0 < G) (hne : 2 * (S + 0) ≠ 0) :
    deriv (fun C ↦ (-G ^ 2) / (2 * (S + C))) 0 = G ^ 2 / (2 * S ^ 2) := by
  have hder : HasDerivAt (fun C ↦ (-G ^ 2) / (2 * (S + C))) _ 0 :=
    (hasDerivAt_const _ (-G ^ 2)).fun_div (((hasDerivAt_id' _).const_add S).const_mul 2) (by positivity)
  rw [hder.deriv]
  ring

/-- For C = 0 and stiffness 2BP², the quartic term and the second-order effect of the cubic term contribute to the energy in proportion to the fourth power of the harmonic displacement. Their coefficients add up to −2B. -/
theorem quartic_and_second_order_cubic_coefficients_sum (B P : ℝ) (hB : 0 < B) (hP : 0 < P) :
    B / 4 - (3 * B * P) ^ 2 / (2 * (2 * B * P ^ 2)) = (-2) * B := by
  field_simp
  ring

end AnharmonicityAndQuadraticCouplingInPolaron
